import Mathlib

/-!
# Memory correction to the centroid molecular dynamics frequency of a Morse oscillator

A mass m moves in the Morse potential Dm·(1−exp(−a·q))² with harmonic angular frequency w at bt = 1/(k_BT); hb is ħ, xes the anharmonicity constant, and us and y both denote bt·hb·w/2. To first order in xes, Matsubara dynamics adds to centroid molecular dynamics (CMD) a memory kernel K₀+K₂·cos(2wt), shifting the fundamental by (K₀−K₂/3)/(2w). A non-centroid mode with Matsubara frequency wn and rn = w²/(w²+wn²) contributes kaps·(2rn²−rn) to K₀ and kaps·rn to K₂, where kaps = 9w²·xes/(4us). S1y and S2y sum rn and rn² over all these infinitely many modes. In units of w·xes, dwy is the memory correction and dcy the intensity-weighted mean CMD shift of the fundamental. The latter includes the classical line shift −w/(bt·Dm), averaged over orbit energies E with intensity weight E·exp(−bt·E). The kernel, shift formulas and closed forms of the sums are premises.
-/

open Real

namespace MemoryCorrectionToTheCentroidMolecular

/-- For the Morse well depth Dm = m·w²/(2a²), the anharmonicity constant xes = hb·a²/(2m·w) equals hb·w/(4Dm). -/
theorem anharmonicity_constant_in_terms_of_well_depth (w m a hb Dm xes : ℝ) (hw : 0 < w) (hm : 0 < m) (ha : 0 < a) (hhb : 0 < hb)
    (eDm : Dm = m * w ^ 2 / (2 * a ^ 2)) (exes : xes = hb * a ^ 2 / (2 * m * w)) :
    xes = hb * w / (4 * Dm) := by
  subst exes eDm
  field_simp
  ring

/-- Inserting one mode's contributions to K₀ and K₂ into the frequency correction (K₀ − K₂/3)/(2w) gives (3w·xes/(4us))·rn·(3rn − 2). -/
theorem single_mode_contribution_to_memory_correction (w wn m bt a hb us xes kaps rn : ℝ) (hw : 0 < w) (hwn : 0 < wn) (hm : 0 < m)
    (hbt : 0 < bt) (ha : 0 < a) (hhb : 0 < hb) (eus : us = bt * hb * w / 2)
    (exes : xes = hb * a ^ 2 / (2 * m * w)) (ekaps : kaps = 9 * w ^ 2 * xes / (4 * us))
    (ern : rn = w ^ 2 / (w ^ 2 + wn ^ 2)) :
    (kaps * (2 * rn ^ 2 - rn) - kaps * rn / 3) / (2 * w) = 3 * w * xes / (4 * us) * rn * (3 * rn - 2) := by
  subst ern ekaps exes eus
  field_simp
  ring

/-- With the closed forms of S1y and S2y, the memory correction in units of w·xes, (9·S2y/4 − 3·S1y/2)/y, equals dwy = −(3/(8y))·[3(1 − y²/sinh²y) + (y·coth y − 1)]. -/
theorem memory_correction_from_closed_form_mode_sums (y S1y S2y dwy : ℝ) (hy : 0 < y) (eS1y : S1y = y / tanh y - 1)
    (eS2y : S2y = (y / tanh y + y ^ 2 / (sinh y) ^ 2) / 2 - 1)
    (edwy : dwy = (-3) / (8 * y) * (3 * (1 - y ^ 2 / (sinh y) ^ 2) + (y / tanh y - 1))) :
    (9 * S2y / 4 - 3 * S1y / 2) / y = dwy := by
  subst edwy eS2y eS1y
  ring

/-- The quantity w/(bt·Dm), the magnitude of the intensity-weighted mean shift of the classical line, equals 2w·xes/us. -/
theorem intensity_weighted_classical_shift_in_terms_of_anharmonicity (w m bt a hb Dm us xes : ℝ) (hw : 0 < w) (hm : 0 < m) (hbt : 0 < bt) (ha : 0 < a)
    (hhb : 0 < hb) (eDm : Dm = m * w ^ 2 / (2 * a ^ 2)) (eus : us = bt * hb * w / 2)
    (exes : xes = hb * a ^ 2 / (2 * m * w)) :
    w / (bt * Dm) = 2 * w * xes / us := by
  subst exes eus eDm
  field_simp

/-- With the closed forms of S1y, S2y and dwy, the mean CMD shift dcy = −(2 + S1y/2 + 9·S2y/4)/y and the memory correction dwy add up to −2·coth y, in units of w·xes. -/
theorem cmd_shift_plus_memory_correction_eq_neg_two_coth (y S1y S2y dcy dwy : ℝ) (hy : 0 < y) (eS1y : S1y = y / tanh y - 1)
    (eS2y : S2y = (y / tanh y + y ^ 2 / (sinh y) ^ 2) / 2 - 1)
    (edcy : dcy = (-(2 + S1y / 2 + 9 * S2y / 4)) / y)
    (edwy : dwy = (-3) / (8 * y) * (3 * (1 - y ^ 2 / (sinh y) ^ 2) + (y / tanh y - 1))) :
    dcy + dwy = (-2) / tanh y := by
  subst edwy edcy eS2y eS1y
  field_simp
  ring

end MemoryCorrectionToTheCentroidMolecular
